import Mathlib

/-!
# Loading of SiGe growth on two masks of different open fraction

A SiGe layer grows steadily in the windows of an inert mask. Each precursor reacts to first order at the surface, with rate constant k, and delivers one atom per molecule. Linear transport with coefficient h supplies it from a fixed concentration C, and the gas concentration at the surface is laterally uniform. With N the atomic density of the layer, one species contributes the partial growth rate g = a/(1 + b·f) at open fraction f, where a = k·C/N and b = k/h.

Two masks have open fractions p and q; ga and gb are the partial rates of the same species on them, and rr = ga/gb. The symbol aa stands for a, bb for b, and hh for h·C/N. In the theorems on mask choice, y stands for b, and amp is the amplification factor d ln b/d ln rr, written in terms of y, p and q.
-/

open Real

namespace LoadingOfSigeGrowthOnTwo

/-- With a and b computed from the partial rates on the two masks, the loading law evaluated at the open fraction of the second mask returns the partial rate there. -/
theorem inferred_loading_law_recovers_second_mask_rate (p q ga gb rr aa bb : ℝ) (hp : 0 < p) (hq : 0 < q) (hga : 0 < ga) (hgb : 0 < gb)
    (hne : q - rr * p ≠ 0) (hne1 : 1 + bb * q ≠ 0) (err : rr = ga / gb)
    (eaa : aa = ga * (q - p) / (q - rr * p)) (ebb : bb = (rr - 1) / (q - rr * p)) :
    aa / (1 + bb * q) = gb := by
  subst ebb eaa err
  grind

/-- The ratio of the inferred a to the inferred b equals the difference in open fraction between the two masks divided by the difference in their reciprocal partial rates. -/
theorem ratio_a_to_b_from_reciprocal_rates (p q ga gb rr aa bb hh : ℝ) (hp : 0 < p) (hq : 0 < q) (hga : 0 < ga) (hgb : 0 < gb)
    (hne : q - rr * p ≠ 0) (hne1 : 1 / gb - 1 / ga ≠ 0) (hne2 : bb ≠ 0) (err : rr = ga / gb)
    (eaa : aa = ga * (q - p) / (q - rr * p)) (ebb : bb = (rr - 1) / (q - rr * p))
    (ehh : hh = (q - p) / (1 / gb - 1 / ga)) :
    aa / bb = hh := by
  subst ehh ebb eaa err
  grind

/-- The logarithmic derivative of the inferred b with respect to the partial rate on the first mask, at fixed rate on the second, is rr(q − p)/((rr − 1)(q − rr·p)). -/
theorem log_sensitivity_of_b_to_first_rate (p q ga gb rr bb : ℝ) (hp : 0 < p) (hq : 0 < q) (hga : 0 < ga) (hgb : 0 < gb)
    (hne : q - rr * p ≠ 0) (hne1 : bb ≠ 0) (hne2 : q - ga / gb * p ≠ 0)
    (hne3 : (rr - 1) * (q - rr * p) ≠ 0) (err : rr = ga / gb)
    (ebb : bb = (rr - 1) / (q - rr * p)) :
    ga * deriv (fun ga ↦ (ga / gb - 1) / (q - ga / gb * p)) ga / bb = rr * (q - p) / ((rr - 1) * (q - rr * p)) := by
  subst ebb err
  have hder : HasDerivAt (fun ga ↦ (ga / gb - 1) / (q - ga / gb * p)) _ ga :=
    (((hasDerivAt_id' _).div_const gb).sub_const 1).fun_div ((((hasDerivAt_id' _).div_const gb).mul_const p).const_sub q) hne2
  rw [hder.deriv]
  field_simp
  ring

/-- The logarithmic derivative of the inferred b with respect to the partial rate on the first mask, at fixed rate on the second, is expressed through b and the two open fractions as (1 + b·p)(1 + b·q)/(b(q − p)). -/
theorem log_sensitivity_of_b_in_terms_of_b (p q ga gb rr bb : ℝ) (hp : 0 < p) (hq : 0 < q) (hga : 0 < ga) (hgb : 0 < gb)
    (hne : q - rr * p ≠ 0) (hne1 : bb ≠ 0) (hne2 : q - ga / gb * p ≠ 0)
    (hne3 : bb * (q - p) ≠ 0) (err : rr = ga / gb) (ebb : bb = (rr - 1) / (q - rr * p)) :
    ga * deriv (fun ga ↦ (ga / gb - 1) / (q - ga / gb * p)) ga / bb = (1 + bb * p) * (1 + bb * q) / (bb * (q - p)) := by
  subst ebb err
  have hder : HasDerivAt (fun ga ↦ (ga / gb - 1) / (q - ga / gb * p)) _ ga :=
    (((hasDerivAt_id' _).div_const gb).sub_const 1).fun_div ((((hasDerivAt_id' _).div_const gb).mul_const p).const_sub q) hne2
  rw [hder.deriv]
  grind

/-- The logarithmic derivative of the inferred a with respect to the partial rate on the first mask, at fixed rate on the second, is q/(q − rr·p). -/
theorem log_sensitivity_of_a_to_first_rate (p q ga gb rr aa : ℝ) (hp : 0 < p) (hq : 0 < q) (hga : 0 < ga) (hgb : 0 < gb)
    (hne : q - rr * p ≠ 0) (hne1 : aa ≠ 0) (hne2 : q - ga / gb * p ≠ 0) (err : rr = ga / gb)
    (eaa : aa = ga * (q - p) / (q - rr * p)) :
    ga * deriv (fun ga ↦ ga * (q - p) / (q - ga / gb * p)) ga / aa = q / (q - rr * p) := by
  subst eaa err
  have hder : HasDerivAt (fun ga ↦ ga * (q - p) / (q - ga / gb * p)) _ ga :=
    ((hasDerivAt_id' _).mul_const (q - p)).fun_div ((((hasDerivAt_id' _).div_const gb).mul_const p).const_sub q) hne2
  rw [hder.deriv]
  grind

/-- The derivative of the amplification factor with respect to the open fraction p of the first mask, divided by the factor itself, is y/(1 + y·p) + 1/(q − p). -/
theorem log_derivative_of_amplification_in_first_open_fraction (y p q amp : ℝ) (hy : 0 < y) (hp : 0 < p) (hq : 0 < q) (hne : y * (q - p) ≠ 0)
    (hne1 : amp ≠ 0) (hne2 : q - p ≠ 0)
    (eamp : amp = (1 + y * p) * (1 + y * q) / (y * (q - p))) :
    deriv (fun p ↦ (1 + y * p) * (1 + y * q) / (y * (q - p))) p / amp = y / (1 + y * p) + 1 / (q - p) := by
  subst eamp
  have hder : HasDerivAt (fun p ↦ (1 + y * p) * (1 + y * q) / (y * (q - p))) _ p :=
    ((((hasDerivAt_id' _).const_mul y).const_add 1).mul_const (1 + y * q)).fun_div (((hasDerivAt_id' _).const_sub q).const_mul y) hne
  rw [hder.deriv]
  field_simp
  ring

/-- The derivative of the amplification factor with respect to the open fraction q of the second mask, divided by the factor itself, is −(1 + y·p)/((1 + y·q)(q − p)). -/
theorem log_derivative_of_amplification_in_second_open_fraction (y p q amp : ℝ) (hy : 0 < y) (hp : 0 < p) (hq : 0 < q) (hne : y * (q - p) ≠ 0)
    (hne1 : amp ≠ 0) (hne2 : (1 + y * q) * (q - p) ≠ 0)
    (eamp : amp = (1 + y * p) * (1 + y * q) / (y * (q - p))) :
    deriv (fun q ↦ (1 + y * p) * (1 + y * q) / (y * (q - p))) q / amp = (-(1 + y * p)) / ((1 + y * q) * (q - p)) := by
  subst eamp
  have hder : HasDerivAt (fun q ↦ (1 + y * p) * (1 + y * q) / (y * (q - p))) _ q :=
    ((((hasDerivAt_id' _).const_mul y).const_add 1).const_mul (1 + y * p)).fun_div (((hasDerivAt_id' _).sub_const p).const_mul y) hne
  rw [hder.deriv]
  field_simp
  ring

end LoadingOfSigeGrowthOnTwo
